import Mathlib

/-!
# Back-side autodoping in a well-mixed epitaxial reactor

Doped wafers stand in well-mixed gas of volume Vs. Dopant-free feed passes through with volumetric flow Gs at chamber conditions. The exposed backs, of total area Abk, emit Ss dopant atoms per unit area and time; the fronts, of total area Awf, grow a layer whose thickness increases at rate vs. The layer incorporates the concentration C = Ks·c, where c is the number of dopant atoms per unit gas volume and Ks is dimensionless. Walls neither absorb nor release dopant. With time t, the dopant balance is

Vs·dc/dt = Ss·Abk − Gs·c − Ks·vs·Awf·c.

The steady doping is C = Ks·Ss·Abk/(Gs + Ks·vs·Awf), and η = Ks·vs·Awf/(Gs + Ks·vs·Awf) denotes the fraction captured by the layers. A batch has ns wafers of area ar per face, with the fraction fs of each back uncapped. All parameters are positive and constant in time.
-/

open Real

namespace BackSideAutodopingInAWell

/-- For t > 0, the function c(t) = exp(−Gs·t/Vs) satisfies Vs·dc/dt = −Gs·c, the dopant balance without emission or growth. -/
theorem exponential_decay_solves_washout_equation (t Gs Vs : ℝ) (ht : 0 < t) (hGs : 0 < Gs) (hVs : 0 < Vs) :
    Vs * deriv (fun t ↦ exp ((-Gs) * t / Vs)) t = (-Gs) * exp ((-Gs) * t / Vs) := by
  have hder : HasDerivAt (fun t ↦ exp ((-Gs) * t / Vs)) _ t :=
    (((hasDerivAt_id' _).const_mul (-Gs)).div_const Vs).exp
  rw [hder.deriv]
  field_simp

/-- At the steady doping C, the dopant removed by the exhaust, Gs·C/Ks, and that taken up by the layers, vs·Awf·C, add up to the emission Ss·Abk. -/
theorem steady_exhaust_plus_uptake_equals_emission (Ks Ss Abk Awf Gs vs : ℝ) (hKs : 0 < Ks) (hSs : 0 < Ss) (hAbk : 0 < Abk) (hAwf : 0 < Awf)
    (hGs : 0 < Gs) (hvs : 0 < vs) :
    Gs * (Ks * Ss * Abk / (Gs + Ks * vs * Awf)) / Ks + vs * Awf * (Ks * Ss * Abk / (Gs + Ks * vs * Awf)) = Ss * Abk := by
  field_simp

/-- The steady doping equals 1 − η times Ks·Ss·Abk/Gs, the level set by dilution in the gas flow alone. -/
theorem steady_doping_eq_uncaptured_fraction_mul_dilution_level (Ks Ss Abk Awf Gs vs : ℝ) (hKs : 0 < Ks) (hSs : 0 < Ss) (hAbk : 0 < Abk) (hAwf : 0 < Awf)
    (hGs : 0 < Gs) (hvs : 0 < vs) :
    (1 - Ks * vs * Awf / (Gs + Ks * vs * Awf)) * Ks * Ss * Abk / Gs = Ks * Ss * Abk / (Gs + Ks * vs * Awf) := by
  field_simp
  ring

/-- The steady doping equals η times Ss·Abk/(vs·Awf), the level obtained by spreading all emitted atoms through the grown volume. -/
theorem steady_doping_eq_captured_fraction_mul_full_capture_level (Ks Ss Abk Awf Gs vs : ℝ) (hKs : 0 < Ks) (hSs : 0 < Ss) (hAbk : 0 < Abk) (hAwf : 0 < Awf)
    (hGs : 0 < Gs) (hvs : 0 < vs) :
    Ks * vs * Awf / (Gs + Ks * vs * Awf) * Ss * Abk / (vs * Awf) = Ks * Ss * Abk / (Gs + Ks * vs * Awf) := by
  field_simp

/-- With the other parameters fixed, the logarithmic sensitivity of the steady doping to the gas flow is Gs·∂(ln C)/∂Gs = −(1 − η). -/
theorem log_sensitivity_of_steady_doping_to_gas_flow (Ks Ss Abk Awf Gs vs : ℝ) (hKs : 0 < Ks) (hSs : 0 < Ss) (hAbk : 0 < Abk) (hAwf : 0 < Awf)
    (hGs : 0 < Gs) (hvs : 0 < vs) :
    Gs * deriv (fun Gs ↦ log (Ks * Ss * Abk / (Gs + Ks * vs * Awf))) Gs = -(1 - Ks * vs * Awf / (Gs + Ks * vs * Awf)) := by
  have hder : HasDerivAt (fun Gs ↦ log (Ks * Ss * Abk / (Gs + Ks * vs * Awf))) _ Gs :=
    ((hasDerivAt_const _ (Ks * Ss * Abk)).fun_div ((hasDerivAt_id' _).add_const (Ks * vs * Awf)) (by positivity)).log (by positivity)
  rw [hder.deriv]
  field_simp
  ring

/-- With the other parameters fixed, the logarithmic sensitivity of the steady doping to the growth rate is vs·∂(ln C)/∂vs = −η. -/
theorem log_sensitivity_of_steady_doping_to_growth_rate (Ks Ss Abk Awf Gs vs : ℝ) (hKs : 0 < Ks) (hSs : 0 < Ss) (hAbk : 0 < Abk) (hAwf : 0 < Awf)
    (hGs : 0 < Gs) (hvs : 0 < vs) :
    vs * deriv (fun vs ↦ log (Ks * Ss * Abk / (Gs + Ks * vs * Awf))) vs = (-Ks) * vs * Awf / (Gs + Ks * vs * Awf) := by
  have hder : HasDerivAt (fun vs ↦ log (Ks * Ss * Abk / (Gs + Ks * vs * Awf))) _ vs :=
    ((hasDerivAt_const _ (Ks * Ss * Abk)).fun_div ((((hasDerivAt_id' _).const_mul Ks).mul_const Awf).const_add Gs) (by positivity)).log (by positivity)
  rw [hder.deriv]
  field_simp
  ring

/-- With the other parameters fixed, the logarithmic sensitivity of the steady doping to the incorporation constant is Ks·∂(ln C)/∂Ks = 1 − η. -/
theorem log_sensitivity_of_steady_doping_to_incorporation_constant (Ks Ss Abk Awf Gs vs : ℝ) (hKs : 0 < Ks) (hSs : 0 < Ss) (hAbk : 0 < Abk) (hAwf : 0 < Awf)
    (hGs : 0 < Gs) (hvs : 0 < vs) :
    Ks * deriv (fun Ks ↦ log (Ks * Ss * Abk / (Gs + Ks * vs * Awf))) Ks = 1 - Ks * vs * Awf / (Gs + Ks * vs * Awf) := by
  have hder : HasDerivAt (fun Ks ↦ log (Ks * Ss * Abk / (Gs + Ks * vs * Awf))) _ Ks :=
    ((((hasDerivAt_id' _).mul_const Ss).mul_const Abk).fun_div ((((hasDerivAt_id' _).mul_const vs).mul_const Awf).const_add Gs) (by positivity)).log (by positivity)
  rw [hder.deriv]
  field_simp

/-- For t > 0, the gas dopant density c(t) = Ss·Abk/(Gs + Ks·vs·Awf)·(1 − exp(−t/τ)), with τ = Vs/(Gs + Ks·vs·Awf), satisfies the dopant balance with constant emission and growth. -/
theorem exponential_rise_solves_dopant_balance (t Ks Ss Abk Awf Gs vs Vs : ℝ) (ht : 0 < t) (hKs : 0 < Ks) (hSs : 0 < Ss)
    (hAbk : 0 < Abk) (hAwf : 0 < Awf) (hGs : 0 < Gs) (hvs : 0 < vs) (hVs : 0 < Vs) :
    Vs * deriv (fun t ↦ Ss * Abk / (Gs + Ks * vs * Awf) * (1 - exp ((-t) * (Gs + Ks * vs * Awf) / Vs))) t = Ss * Abk - (Gs + Ks * vs * Awf) * Ss * Abk / (Gs + Ks * vs * Awf) * (1 - exp ((-t) * (Gs + Ks * vs * Awf) / Vs)) := by
  have hder : HasDerivAt (fun t ↦ Ss * Abk / (Gs + Ks * vs * Awf) * (1 - exp ((-t) * (Gs + Ks * vs * Awf) / Vs))) _ t :=
    ((((hasDerivAt_id' _).fun_neg.mul_const (Gs + Ks * vs * Awf)).div_const Vs).exp.const_sub 1).const_mul (Ss * Abk / (Gs + Ks * vs * Awf))
  rw [hder.deriv]
  field_simp
  ring

/-- With front area ns·ar and exposed back area fs·ns·ar, the steady doping equals (fs·Ss/vs)·ns/(ns + n*), where n* = Gs/(Ks·vs·ar). -/
theorem steady_doping_in_terms_of_batch_size (Ks Ss Gs vs ns fs ar : ℝ) (hKs : 0 < Ks) (hSs : 0 < Ss) (hGs : 0 < Gs) (hvs : 0 < vs)
    (hns : 0 < ns) (hfs : 0 < fs) (har : 0 < ar) :
    Ks * Ss * fs * ns * ar / (Gs + Ks * vs * ns * ar) = fs * Ss / vs * ns / (ns + Gs / (Ks * vs * ar)) := by
  field_simp
  ring

end BackSideAutodopingInAWell
